import Mathlib

/-!
# Hot-electron damage per hard turn-on in a one-capacitor transistor model

A GaN half bridge's low-side transistor turns on against supply voltage Vx. A constant driver current Igx charges the only capacitance, the gate–drain capacitance Cx, so Cx·d(v_g − v)/dt = Igx, with gate voltage v_g, drain voltage v and time t. The channel current is i = gmx·(v_g − VTx), with transconductance gmx and threshold VTx; v_g = VTx at t = 0. First i rises to Ix (load plus driver current) while an ideal high-side diode holds v = Vx; then v falls to zero at i = Ix.

Damage is assumed to accumulate at the rate kx·i·exp(gx·v), with positive constants kx and gx. The closed-form damages of the two stages are taken as given:

D₁ = kx·Cx·Ix²·exp(gx·Vx)/(2·gmx·Igx),
D₂ = kx·Cx·Ix·(exp(gx·Vx) − 1)/(gx·Igx).

For general linear ramps, six is di/dt during the current rise and svx is −dv/dt during the voltage fall.
-/

open Real

namespace HotElectronDamagePerHardTurn

/-- During the current rise, the gate voltage VTx + Igx·t/Cx and the constant drain voltage Vx make the gate–drain capacitor current equal to the driver current Igx. -/
theorem current_rise_satisfies_gate_current_law (t Vx Cx Igx VTx : ℝ) (ht : 0 < t) (hVx : 0 < Vx) (hCx : 0 < Cx) (hIgx : 0 < Igx)
    (hVTx : 0 < VTx) :
    Cx * deriv (fun t ↦ VTx + Igx * t / Cx - Vx) t = Igx := by
  have hder : HasDerivAt (fun t ↦ VTx + Igx * t / Cx - Vx) _ t :=
    ((((hasDerivAt_id' _).const_mul Igx).div_const Cx).const_add VTx).sub_const Vx
  rw [hder.deriv]
  field_simp

/-- The rising channel current gmx·Igx·t/Cx equals Ix at the time t₁ = Cx·Ix/(gmx·Igx). -/
theorem channel_current_reaches_full_value_at_end_of_rise (Ix gmx Cx Igx : ℝ) (hIx : 0 < Ix) (hgmx : 0 < gmx) (hCx : 0 < Cx) (hIgx : 0 < Igx) :
    gmx * Igx * (Cx * Ix / (gmx * Igx)) / Cx = Ix := by
  field_simp

/-- During the voltage fall, the constant gate voltage VTx + Ix/gmx and the drain voltage Vx − Igx·(t − t₁)/Cx, with t₁ = Cx·Ix/(gmx·Igx), make the gate–drain capacitor current equal to the driver current Igx. -/
theorem voltage_fall_satisfies_gate_current_law (t Ix Vx gmx Cx Igx VTx : ℝ) (ht : 0 < t) (hIx : 0 < Ix) (hVx : 0 < Vx) (hgmx : 0 < gmx)
    (hCx : 0 < Cx) (hIgx : 0 < Igx) (hVTx : 0 < VTx) :
    Cx * deriv (fun t ↦ VTx + Ix / gmx - (Vx - Igx * (t - Cx * Ix / (gmx * Igx)) / Cx)) t = Igx := by
  have hder : HasDerivAt (fun t ↦ VTx + Ix / gmx - (Vx - Igx * (t - Cx * Ix / (gmx * Igx)) / Cx)) _ t :=
    (((((hasDerivAt_id' _).sub_const (Cx * Ix / (gmx * Igx))).const_mul Igx).div_const Cx).const_sub Vx).const_sub (VTx + Ix / gmx)
  rw [hder.deriv]
  field_simp

/-- With Cx = Igx/svx and gmx = six/svx, the sum D₁ + D₂ of the current-rise and voltage-fall damages equals kx·[Ix²·exp(gx·Vx)/(2·six) + Ix·(exp(gx·Vx) − 1)/(gx·svx)]. -/
theorem total_damage_in_terms_of_slopes (kx gx Ix Vx six svx Igx : ℝ) (hkx : 0 < kx) (hgx : 0 < gx) (hIx : 0 < Ix) (hVx : 0 < Vx)
    (hsix : 0 < six) (hsvx : 0 < svx) (hIgx : 0 < Igx) :
    kx * (Igx / svx) * Ix ^ 2 * exp (gx * Vx) / (2 * (six / svx) * Igx) + kx * (Igx / svx) * Ix * (exp (gx * Vx) - 1) / (gx * Igx) = kx * (Ix ^ 2 * exp (gx * Vx) / (2 * six) + Ix * (exp (gx * Vx) - 1) / (gx * svx)) := by
  field_simp

end HotElectronDamagePerHardTurn
